import Mathlib

/-!
# Clearing interval of a loaded etch with a thickness spread

A metal film is etched over an open area As, of which the fraction fs still carries metal. Initial thickness is uniformly distributed between hs(1−ds) and hs(1+ds). The etchant, of uniform number density n in chamber volume Vs, is supplied at Gs molecules per unit time; pump and walls remove Vs·n/ts, with loss time ts. Exposed metal consumes ks·n molecules per unit area and time. The film holds Ns atoms per unit volume, each needing nus molecules. The unloaded density is n₀ = Gs·ts/Vs, the unloaded etch rate Rs = ks·n₀/(nus·Ns), the loading parameter P = ks·As·ts/Vs, and us = n/n₀. The gas is in steady balance unless lag is mentioned; with lag, ts·d(us)/dt = 1−(1+P·fs)·us at time t. A point clears when its metal is gone; the clearing interval runs from first to last clearing.
-/

open Real

namespace ClearingIntervalOfALoadedEtch

/-- At the etchant density n = n₀/(1 + P·fs), the supply minus the loss to pump and walls equals the consumption ks·As·fs·n by the exposed metal. -/
theorem loaded_density_satisfies_steady_balance (ks Gs Vs ts As fs : ℝ) (hks : 0 < ks) (hGs : 0 < Gs) (hVs : 0 < Vs) (hts : 0 < ts)
    (hAs : 0 < As) (hfs : 0 < fs) :
    Gs - Vs * (Gs * ts / Vs / (1 + ks * As * ts / Vs * fs)) / ts = ks * As * fs * (Gs * ts / Vs) / (1 + ks * As * ts / Vs * fs) := by
  field_simp
  ring

/-- The etch rate ks·n/(nus·Ns) at the steady density n = Gs/(Vs/ts + ks·As·fs) equals the unloaded etch rate divided by 1 + P·fs. -/
theorem steady_etch_rate_in_terms_of_unloaded_rate (ks Gs Vs ts As nus Ns fs : ℝ) (hks : 0 < ks) (hGs : 0 < Gs) (hVs : 0 < Vs)
    (hts : 0 < ts) (hAs : 0 < As) (hnus : 0 < nus) (hNs : 0 < Ns) (hfs : 0 < fs) :
    ks * (Gs / (Vs / ts + ks * As * fs)) / (nus * Ns) = ks * (Gs * ts / Vs) / (nus * Ns) / (1 + ks * As * ts / Vs * fs) := by
  field_simp

/-- The factor (1 + P/2)/(1 + P), which is the clearing interval divided by the time needed to etch through the thickness range at the fully loaded rate Rs/(1 + P), equals 1/2 + 1/(2(1 + P)). -/
theorem interval_over_fully_loaded_range_time_eq_half_plus_remainder (P : ℝ) (hP : 0 < P) :
    (1 + P / 2) / (1 + P) = 1 / 2 + 1 / (2 * (1 + P)) := by
  field_simp
  ring

/-- The clearing interval (2·ds·hs/Rs)(1 + P/2) divided by the time of first clearing hs(1 − ds)(1 + P)/Rs equals 2·ds/(1 − ds) times (1 + P/2)/(1 + P). -/
theorem clearing_interval_over_first_clearing_time (hs Rs P ds : ℝ) (hhs : 0 < hs) (hRs : 0 < Rs) (hP : 0 < P) (hds : 0 < ds)
    (hne : hs * (1 - ds) * (1 + P) / Rs ≠ 0) (hne1 : 1 - ds ≠ 0) :
    2 * ds * hs / Rs * (1 + P / 2) / (hs * (1 - ds) * (1 + P) / Rs) = 2 * ds / (1 - ds) * (1 + P / 2) / (1 + P) := by
  field_simp

/-- Let σ = 1 − fs + P(1 − fs²)/2, the time from first clearing until the exposed fraction is fs, in units of 2·ds·hs/Rs. Then (1 + P)² − 2Pσ = (1 + P·fs)². -/
theorem clearing_course_completed_square (P fs : ℝ) (hP : 0 < P) (hfs : 0 < fs) :
    (1 + P) ^ 2 - 2 * P * (1 - fs + P * (1 - fs ^ 2) / 2) = (1 + P * fs) ^ 2 := by
  ring

/-- The share (4 + 3P)/(8 + 4P) of the clearing interval taken to clear the first half of the area exceeds 1/2 by P/(8 + 4P). -/
theorem half_area_time_share_excess_over_half (P : ℝ) (hP : 0 < P) :
    (4 + 3 * P) / (8 + 4 * P) - 1 / 2 = P / (8 + 4 * P) := by
  field_simp
  ring

/-- The etchant lost to pump and walls per unit depth etched, Vs·nus·Ns/(ts·ks), divided by the supply rate Gs, equals the reciprocal of the unloaded etch rate. -/
theorem loss_time_per_depth_eq_inverse_unloaded_rate (ks Gs Vs ts nus Ns : ℝ) (hks : 0 < ks) (hGs : 0 < Gs) (hVs : 0 < Vs) (hts : 0 < ts)
    (hnus : 0 < nus) (hNs : 0 < Ns) :
    Vs * nus * Ns / (ts * ks * Gs) = 1 / (ks * (Gs * ts / Vs) / (nus * Ns)) := by
  field_simp

/-- The etchant needed to remove unit depth of metal over the whole open area, nus·Ns·As, divided by the supply rate Gs, equals the loading parameter divided by the unloaded etch rate. -/
theorem consumption_time_per_depth_eq_loading_over_unloaded_rate (ks Gs Vs ts As nus Ns : ℝ) (hks : 0 < ks) (hGs : 0 < Gs) (hVs : 0 < Vs) (hts : 0 < ts)
    (hAs : 0 < As) (hnus : 0 < nus) (hNs : 0 < Ns) :
    nus * Ns * As / Gs = ks * As * ts / Vs / (ks * (Gs * ts / Vs) / (nus * Ns)) := by
  field_simp

/-- With gas lag, the expression 1 − (1 + P·fs)·us for ts·d(us)/dt, plus (1 + P·fs) times the excess of us over its fully loaded steady value 1/(1 + P), equals P(1 − fs)/(1 + P). -/
theorem lag_balance_rewritten_about_fully_loaded_density (P fs us : ℝ) (hP : 0 < P) (hfs : 0 < fs) (hus : 0 < us) :
    1 - (1 + P * fs) * us + (1 + P * fs) * (us - 1 / (1 + P)) = P * (1 - fs) / (1 + P) := by
  field_simp
  ring

/-- With gas lag, the expression −(1 − (1 + P·fs)·us) for ts·d(1 − us)/dt, plus (1 + P·fs)(1 − us), equals P·fs. -/
theorem lag_balance_rewritten_about_unloaded_density (P fs us : ℝ) (hP : 0 < P) (hfs : 0 < fs) (hus : 0 < us) :
    (-(1 - (1 + P * fs) * us)) + (1 + P * fs) * (1 - us) = P * fs := by
  ring

end ClearingIntervalOfALoadedEtch
